import Mathlib

/-!
# Sensitivity of a film's corner radius and wall distance to height readings

A film grows over the top corner of a step, with an isotropic normal rate and possibly a vertical contribution. Its profile is a flat terrace, a circular arc tangent to it and a straight wall. The arc's centre lies on the vertical through the original corner, the origin of all coordinates.

The terrace has height hs. A point on the arc has horizontal position xs and height ys. In the weighted mean of two radius estimates, ws is the weight of the one from the arc point relative to the one from the terrace; bs is a common rise of both heights.

Two wall points have heights va (upper) and vb (lower); xa is the upper one's horizontal position and ls their horizontal separation. The wall has slope −mv, with mv = (va − vb)/ls. gv = (xa − mv·va)/(1 + mv²)^(3/2) is the derivative of the corner-to-wall-line distance with respect to mv at fixed va and xa.
-/

open Real

namespace SensitivityOfAFilmSCorner

/-- The derivative of the arc radius with respect to the terrace height, at a fixed arc point, is 1 minus the ratio of the radius to the drop from the terrace to that point. -/
theorem deriv_arc_radius_wrt_terrace_height (xs hs ys : ℝ) (hxs : 0 < xs) (hhs : 0 < hs) (hys : 0 < ys) (hne : 2 * (hs - ys) ≠ 0)
    (hne1 : 2 * (hs - ys) ^ 2 ≠ 0) :
    deriv (fun hs ↦ (xs ^ 2 + (hs - ys) ^ 2) / (2 * (hs - ys))) hs = 1 - (xs ^ 2 + (hs - ys) ^ 2) / (2 * (hs - ys) ^ 2) := by
  have hder : HasDerivAt (fun hs ↦ (xs ^ 2 + (hs - ys) ^ 2) / (2 * (hs - ys))) _ hs :=
    ((((hasDerivAt_id' _).sub_const ys).fun_pow 2).const_add (xs ^ 2)).fun_div (((hasDerivAt_id' _).sub_const ys).const_mul 2) hne
  rw [hder.deriv]
  grind

/-- The derivative of the height of the arc's centre with respect to the terrace height is the ratio of the arc radius to the drop from the terrace to the arc point. -/
theorem deriv_centre_height_wrt_terrace_height (xs hs ys : ℝ) (hxs : 0 < xs) (hhs : 0 < hs) (hys : 0 < ys) (hne : 2 * (hs - ys) ≠ 0)
    (hne1 : 2 * (hs - ys) ^ 2 ≠ 0) :
    deriv (fun hs ↦ hs - (xs ^ 2 + (hs - ys) ^ 2) / (2 * (hs - ys))) hs = (xs ^ 2 + (hs - ys) ^ 2) / (2 * (hs - ys) ^ 2) := by
  have hder : HasDerivAt (fun hs ↦ hs - (xs ^ 2 + (hs - ys) ^ 2) / (2 * (hs - ys))) _ hs :=
    (hasDerivAt_id' _).fun_sub (((((hasDerivAt_id' _).sub_const ys).fun_pow 2).const_add (xs ^ 2)).fun_div (((hasDerivAt_id' _).sub_const ys).const_mul 2) hne)
  rw [hder.deriv]
  grind

/-- The derivative of the height of the arc's centre with respect to the height of the arc point is 1 minus the ratio of the arc radius to the drop from the terrace to that point. -/
theorem deriv_centre_height_wrt_arc_point_height (xs hs ys : ℝ) (hxs : 0 < xs) (hhs : 0 < hs) (hys : 0 < ys) (hne : 2 * (hs - ys) ≠ 0)
    (hne1 : 2 * (hs - ys) ^ 2 ≠ 0) :
    deriv (fun ys ↦ hs - (xs ^ 2 + (hs - ys) ^ 2) / (2 * (hs - ys))) ys = 1 - (xs ^ 2 + (hs - ys) ^ 2) / (2 * (hs - ys) ^ 2) := by
  have hder : HasDerivAt (fun ys ↦ hs - (xs ^ 2 + (hs - ys) ^ 2) / (2 * (hs - ys))) _ ys :=
    (((((hasDerivAt_id' _).const_sub hs).fun_pow 2).const_add (xs ^ 2)).fun_div (((hasDerivAt_id' _).const_sub hs).const_mul 2) hne).const_sub hs
  rw [hder.deriv]
  grind

/-- For an arc centred at the original corner, the derivative of the radius with respect to the height of the arc point, at fixed horizontal position, is that height divided by the radius. -/
theorem deriv_corner_centred_radius_wrt_arc_point_height (xs ys : ℝ) (hxs : 0 < xs) (hys : 0 < ys) :
    deriv (fun ys ↦ √(xs ^ 2 + ys ^ 2)) ys = ys / √(xs ^ 2 + ys ^ 2) := by
  have hder : HasDerivAt (fun ys ↦ √(xs ^ 2 + ys ^ 2)) _ ys :=
    (((hasDerivAt_id' _).fun_pow 2).const_add (xs ^ 2)).sqrt (by positivity)
  rw [hder.deriv]
  ring

/-- This is the rate at which the weighted mean of the terrace height and the arc point's distance from the original corner changes when both heights rise equally, starting from zero shift. The weight is held fixed. -/
theorem deriv_weighted_radius_wrt_common_height_shift (xs ws hs ys : ℝ) (hxs : 0 < xs) (hws : 0 < ws) (hhs : 0 < hs) (hys : 0 < ys) :
    deriv (fun bs ↦ (hs + bs + ws * √(xs ^ 2 + (ys + bs) ^ 2)) / (1 + ws)) 0 = (1 + ws * ys / √(xs ^ 2 + ys ^ 2)) / (1 + ws) := by
  have hder : HasDerivAt (fun bs ↦ (hs + bs + ws * √(xs ^ 2 + (ys + bs) ^ 2)) / (1 + ws)) _ 0 :=
    (((hasDerivAt_id' _).const_add hs).fun_add ((((((hasDerivAt_id' _).const_add ys).fun_pow 2).const_add (xs ^ 2)).sqrt (by positivity)).const_mul ws)).div_const (1 + ws)
  rw [hder.deriv]
  ring

/-- The derivative of the distance from the original corner to the wall line with respect to the upper wall height is 1/√(1 + mv²) + gv/ls. The change of the wall slope with that height is included. -/
theorem deriv_wall_distance_wrt_upper_height (va vb xa ls mv gv : ℝ) (hva : 0 < va) (hvb : 0 < vb) (hxa : 0 < xa) (hls : 0 < ls)
    (hne : (√(1 + mv ^ 2)) ^ 3 ≠ 0) (hne1 : √(1 + ((va - vb) / ls) ^ 2) ≠ 0)
    (hne2 : √(1 + mv ^ 2) ≠ 0) (emv : mv = (va - vb) / ls)
    (egv : gv = (xa - mv * va) / (√(1 + mv ^ 2)) ^ 3) :
    deriv (fun va ↦ (va + (va - vb) / ls * xa) / √(1 + ((va - vb) / ls) ^ 2)) va = 1 / √(1 + mv ^ 2) + gv / ls := by
  subst egv emv
  have hder : HasDerivAt (fun va ↦ (va + (va - vb) / ls * xa) / √(1 + ((va - vb) / ls) ^ 2)) _ va :=
    ((hasDerivAt_id' _).fun_add ((((hasDerivAt_id' _).sub_const vb).div_const ls).mul_const xa)).fun_div ((((((hasDerivAt_id' _).sub_const vb).div_const ls).fun_pow 2).const_add 1).sqrt (by positivity)) hne1
  rw [hder.deriv]
  grind

/-- The derivative of the distance from the original corner to the wall line with respect to the lower wall height is −gv/ls. -/
theorem deriv_wall_distance_wrt_lower_height (va vb xa ls mv gv : ℝ) (hva : 0 < va) (hvb : 0 < vb) (hxa : 0 < xa) (hls : 0 < ls)
    (hne : (√(1 + mv ^ 2)) ^ 3 ≠ 0) (hne1 : √(1 + ((va - vb) / ls) ^ 2) ≠ 0)
    (emv : mv = (va - vb) / ls) (egv : gv = (xa - mv * va) / (√(1 + mv ^ 2)) ^ 3) :
    deriv (fun vb ↦ (va + (va - vb) / ls * xa) / √(1 + ((va - vb) / ls) ^ 2)) vb = (-gv) / ls := by
  subst egv emv
  have hder : HasDerivAt (fun vb ↦ (va + (va - vb) / ls * xa) / √(1 + ((va - vb) / ls) ^ 2)) _ vb :=
    (((((hasDerivAt_id' _).const_sub va).div_const ls).mul_const xa).const_add va).fun_div ((((((hasDerivAt_id' _).const_sub va).div_const ls).fun_pow 2).const_add 1).sqrt (by positivity)) hne1
  rw [hder.deriv]
  grind

end SensitivityOfAFilmSCorner
